import Mathlib

/-!
# Auger recombination and Auger heating of carriers in germanium

A light pulse fills germanium with electron–hole pairs, which recombine by the Auger process. Electrons and holes are classical gases with parabolic bands and one common temperature. Each Auger event removes one pair and leaves its energy with the remaining carriers; their excess kinetic energy relaxes to the lattice with time constant tau.

Temperatures are given as energies (k_B = 1). n0 is the pair density at time zero, cc the Auger coefficient, Nt the pair density at time t, ee the gap energy and tl the lattice temperature. Tt is a trial carrier temperature at time t, with excess b over tl at time zero; time is measured in units of the decay time of this excess. Xt is the excess kinetic energy per volume over its value at tl. For the quasi-steady state, a is tau·cc·N² at pair density N, and Tfix is the carrier temperature.
-/

open Real

namespace AugerRecombinationAndAugerHeatingOf

/-- The pair density n0/√(1 + 2·cc·n0²·t) falls at the rate cc times its cube. -/
theorem pair_density_satisfies_auger_rate_equation (n0 cc t Nt : ℝ) (hn0 : 0 < n0) (hcc : 0 < cc) (ht : 0 < t)
    (eNt : Nt = n0 / √(1 + 2 * cc * n0 ^ 2 * t)) :
    deriv (fun t ↦ n0 / √(1 + 2 * cc * n0 ^ 2 * t)) t = (-cc) * Nt ^ 3 := by
  subst eNt
  have hder : HasDerivAt (fun t ↦ n0 / √(1 + 2 * cc * n0 ^ 2 * t)) _ t :=
    (hasDerivAt_const _ n0).fun_div ((((hasDerivAt_id' _).const_mul (2 * cc * n0 ^ 2)).const_add 1).sqrt (by positivity)) (by positivity)
  rw [hder.deriv]
  ring

/-- For a carrier temperature that approaches the lattice temperature exponentially, the rate of change of the carrier energy density plus the loss rate Xt/tau equals 3·Nt times the residual of the temperature equation. This residual is the time derivative of the temperature minus the Auger heating term plus the lattice cooling term. -/
theorem energy_balance_residual_eq_temperature_equation_residual (n0 cc t ee tl b tau Nt Tt Xt : ℝ) (hn0 : 0 < n0) (hcc : 0 < cc) (ht : 0 < t)
    (hee : 0 < ee) (htl : 0 < tl) (hb : 0 < b) (htau : 0 < tau)
    (eNt : Nt = n0 / √(1 + 2 * cc * n0 ^ 2 * t)) (eTt : Tt = tl + b * exp (-t))
    (eXt : Xt = 3 * Nt * (Tt - tl)) :
    deriv (fun t ↦ n0 / √(1 + 2 * cc * n0 ^ 2 * t) * (ee + 3 * (tl + b * exp (-t)))) t + Xt / tau = 3 * Nt * (deriv (fun t ↦ tl + b * exp (-t)) t - cc * Nt ^ 2 * (ee + 3 * Tt) / 3 + (Tt - tl) / tau) := by
  subst eXt eTt eNt
  have hder1 : HasDerivAt (fun t ↦ n0 / √(1 + 2 * cc * n0 ^ 2 * t) * (ee + 3 * (tl + b * exp (-t)))) _ t :=
    ((hasDerivAt_const _ n0).fun_div ((((hasDerivAt_id' _).const_mul (2 * cc * n0 ^ 2)).const_add 1).sqrt (by positivity)) (by positivity)).fun_mul (((((hasDerivAt_id' _).fun_neg.exp.const_mul b).const_add tl).const_mul 3).const_add ee)
  have hder2 : HasDerivAt (fun t ↦ tl + b * exp (-t)) _ t :=
    ((hasDerivAt_id' _).fun_neg.exp.const_mul b).const_add tl
  rw [hder1.deriv, hder2.deriv]
  ring

/-- For a different from 1, the temperature Tfix = tl + a/(1 − a)·(ee/3 + tl) satisfies the quasi-steady condition that its excess over the lattice temperature equals a·(ee + 3·Tfix)/3. -/
theorem quasi_steady_temperature_balances_auger_heating (ee tl a Tfix : ℝ) (hee : 0 < ee) (htl : 0 < tl) (ha : 0 < a) (hne : 1 - a ≠ 0)
    (eTfix : Tfix = tl + a / (1 - a) * (ee / 3 + tl)) :
    a * (ee + 3 * Tfix) / 3 = Tfix - tl := by
  subst eTfix
  field_simp
  ring

end AugerRecombinationAndAugerHeatingOf
